import Mathlib

/-!
# Radial functions in an elastic collision of two atoms

A projectile atom collides classically and elastically with a free target atom at rest. Their separation is r, the impact parameter is p, and E_c is the energy of the relative motion. The repulsive potential is V(r), and the distance of closest approach is r₀.

In the first theorem, fs is the radial function F = 1 − V/E_c − p²/r², which is the squared radial velocity divided by the squared initial speed. The symbol gs is G = 1 − p²/r², the same function without the potential.

The second theorem takes a screened Coulomb potential, proportional to exp(−r/a)/r with screening length a. There qs is p/r₀, ks is r₀/a, and ws is the dimensionless variable w defined by r = r₀/(1 − w²).
-/

open Real

namespace RadialFunctionsInAnElasticCollision

/-- For positive F and G, the difference 1/√F − 1/√G between the cases with and without the potential equals G − F divided by √F √G (√F + √G). -/
theorem inv_sqrt_radial_function_sub_free (fs gs : ℝ) (hfs : 0 < fs) (hgs : 0 < gs) :
    1 / √fs - 1 / √gs = (gs - fs) / (√fs * √gs * (√fs + √gs)) := by
  grind

/-- In the variable w, the expression (1 − q²)[1 − (1 − w²) exp(−kw²/(1 − w²))] + q²w²(2 − w²) equals G − V/E_c for the screened Coulomb potential, with q = p/r₀ and k = r₀/a. -/
theorem screened_radial_function_eq_free_sub_potential (ks qs ws : ℝ) (hks : 0 < ks) (hqs : 0 < qs) (hws : 0 < ws) (hne : 1 - ws ^ 2 ≠ 0) :
    (1 - qs ^ 2) * (1 - (1 - ws ^ 2) * exp ((-ks) * ws ^ 2 / (1 - ws ^ 2))) + qs ^ 2 * ws ^ 2 * (2 - ws ^ 2) = 1 - qs ^ 2 * (1 - ws ^ 2) ^ 2 - (1 - qs ^ 2) * (1 - ws ^ 2) * exp ((-ks) * ws ^ 2 / (1 - ws ^ 2)) := by
  ring

end RadialFunctionsInAnElasticCollision
